# Along an orbital rotation exp(tK), the one-electron Werner–Knowles energy is bounded, but its Taylor quadratic in t is not unless constant

Let $h$ and $D$ be real symmetric matrices, the one-electron Hamiltonian and the one-particle density matrix in a finite orthonormal orbital basis. Let $K$ be real antisymmetric, $U=\exp(tK)$ and $T=U-1$. Then for every real $t$

$$\mathrm{tr}(Dh)+2\,\mathrm{tr}(DhT)+\mathrm{tr}(DT^{\mathsf T}hT)=\mathrm{tr}(DU^{\mathsf T}hU),$$

and this energy is bounded in $t$. Its second-order Taylor polynomial about $t=0$, if not constant, exceeds every bound in absolute value.

In CASSCF orbital optimization, this bears on the choice between expanding the energy in $T$ and expanding it in the rotation parameters, though only for the one-electron energy along one fixed direction $K$. Two-electron integrals are absent from the model. With them the exact energy is quartic in $U$, and stopping at second order in $T$ is an approximation.

## The matrices and the energies

```lean
import Mathlib

open Matrix

namespace WernerKnowlesOrbitalRotation

noncomputable section

variable {n : Type*} [Fintype n] [DecidableEq n]
```

The type `n` labels the orbitals; it is finite and otherwise arbitrary. A `Matrix n n ℝ` is a real square matrix with rows and columns labelled by orbitals.

```lean
/-- The matrix `U = exp(tK)`, an orbital rotation when `K` is antisymmetric. -/
def rot (K : Matrix n n ℝ) (t : ℝ) : Matrix n n ℝ := NormedSpace.exp (t • K)
```

This is $U(t)=\exp(tK)$, written `rot K t`. The definition accepts any $K$; antisymmetry enters later, as a hypothesis of the theorems.

```lean
/-- The exact one-electron energy `tr(D Uᵀ h U)` at `U = exp(tK)`. -/
def energy (D h K : Matrix n n ℝ) (t : ℝ) : ℝ :=
  trace (D * ((rot K t)ᵀ * h * rot K t))
```

The exact energy is $E(t)=\mathrm{tr}(DU^{\mathsf T}hU)$. The columns of $U$ are the new orbitals in terms of the old ones, so $U^{\mathsf T}hU$ is the Hamiltonian in the new basis. The density matrix $D$ stays fixed, as it does when orbitals are varied at fixed CI coefficients. Nothing is assumed about its occupation numbers or its trace.

```lean
/-- The one-electron Werner-Knowles form, of second order in the matrix `T`. -/
def wernerKnowles (D h T : Matrix n n ℝ) : ℝ :=
  trace (D * h) + 2 * trace (D * h * T) + trace (D * Tᵀ * h * T)
```

This is the left-hand side of the displayed identity, as a function of an arbitrary matrix $T$.

```lean
/-- The commutator `[A, B]`. -/
def comm (A B : Matrix n n ℝ) : Matrix n n ℝ := A * B - B * A
```

The commutator is $[A,B]=AB-BA$.

```lean
/-- The second-order Taylor polynomial of `f` about `0`. -/
def secondOrder (f : ℝ → ℝ) (t : ℝ) : ℝ :=
  f 0 + deriv f 0 * t + deriv (deriv f) 0 / 2 * t ^ 2
```

For a function $f$ this is $f(0)+f'(0)\,t+\tfrac12 f''(0)\,t^2$. Lean's `deriv` returns zero where a function has no derivative, so differentiability of the energy has to be proved for the polynomial to have its usual meaning; `hasDerivAt_energy` below does so.

## The form in T is exact

```lean
/-- For symmetric `h` and `D`, the Werner-Knowles form at `T = U - 1` is the
one-electron energy `tr(D Uᵀ h U)`, for any matrix `U`. -/
theorem wernerKnowles_eq (D h U : Matrix n n ℝ) (hD : Dᵀ = D) (hh : hᵀ = h) :
    wernerKnowles D h (U - 1) = trace (D * (Uᵀ * h * U)) := by
  -- the two terms linear in `T` have the same trace
  have key : trace (D * ((U - 1)ᵀ * h)) = trace (D * h * (U - 1)) := by
    rw [← trace_transpose (D * ((U - 1)ᵀ * h)), transpose_mul, transpose_mul,
      transpose_transpose, hh, hD, trace_mul_comm, mul_assoc]
  have e : D * (Uᵀ * h * U) = D * h + D * ((U - 1)ᵀ * h) + D * h * (U - 1)
      + D * (U - 1)ᵀ * h * (U - 1) := by
    rw [transpose_sub, transpose_one]
    noncomm_ring
  rw [e, trace_add, trace_add, trace_add, key, wernerKnowles]
  ring
```

A theorem lists its hypotheses as named arguments: `hD` says that $D$ is symmetric, `hh` that $h$ is. The conclusion follows the colon. Here $U$ can be any matrix, orthogonal or not.

By hand, put $U=1+T$ and expand:

$$DU^{\mathsf T}hU=Dh+DT^{\mathsf T}h+DhT+DT^{\mathsf T}hT.$$

A trace is unchanged by transposition and by cyclic permutation, so

$$\mathrm{tr}(DT^{\mathsf T}h)=\mathrm{tr}(hTD)=\mathrm{tr}(DhT).$$

The two linear terms are therefore equal, which gives the factor 2. In the proof, `key` is this equality of traces and `e` is the expansion, checked by `noncomm_ring`, which does algebra without commuting the factors.

## The exact energy is bounded

```lean
/-- For antisymmetric `K` the transposed rotation is generated by `-K`. -/
theorem transpose_rot (K : Matrix n n ℝ) (hK : Kᵀ = -K) (t : ℝ) :
    (rot K t)ᵀ = NormedSpace.exp (t • (-K)) := by
  rw [rot, ← Matrix.exp_transpose, transpose_smul, hK]
```

Transposing the exponential transposes its exponent, so $U^{\mathsf T}=\exp(tK^{\mathsf T})=\exp(-tK)$.

```lean
/-- For antisymmetric `K` every entry of `exp(tK)` has modulus at most one. -/
theorem abs_rot_le_one (K : Matrix n n ℝ) (hK : Kᵀ = -K) (t : ℝ) (i j : n) :
    |rot K t i j| ≤ 1 := by
  -- orthogonality of the rotation
  have ho : (rot K t)ᵀ * rot K t = 1 := by
    have hc : Commute (-(t • K)) (t • K) := (Commute.refl (t • K)).neg_left
    rw [transpose_rot K hK, rot, smul_neg, ← Matrix.exp_add_of_commute _ _ hc,
      neg_add_cancel, NormedSpace.exp_zero]
  have hj : ∑ k, rot K t k j * rot K t k j = 1 := by
    have := congrFun (congrFun ho j) j
    simpa only [mul_apply, transpose_apply, one_apply_eq] using this
  have hi : rot K t i j * rot K t i j ≤ ∑ k, rot K t k j * rot K t k j :=
    Finset.single_le_sum (f := fun k => rot K t k j * rot K t k j)
      (fun k _ => mul_self_nonneg _) (Finset.mem_univ i)
  exact abs_le.mpr ⟨by nlinarith, by nlinarith⟩
```

Since $-tK$ and $tK$ commute, $U^{\mathsf T}U=\exp(-tK)\exp(tK)=1$. This is `ho`. Its diagonal element at $j$ reads $\sum_k U_{kj}^2=1$, which is `hj`. A single term of a sum of squares is at most the whole sum, so $U_{ij}^2\le 1$ and $|U_{ij}|\le 1$.

```lean
/-- For antisymmetric `K` the exact energy is bounded, uniformly in `t`, by the product of the sums
of the moduli of the entries of `D` and of `h`. -/
theorem abs_energy_le (D h K : Matrix n n ℝ) (hK : Kᵀ = -K) (t : ℝ) :
    |energy D h K t| ≤ (∑ i, ∑ j, |D i j|) * ∑ l, ∑ k, |h k l| := by
  have hU := abs_rot_le_one K hK t
  simp only [energy, trace, diag_apply, mul_apply, transpose_apply]
  rw [Finset.sum_mul]
  refine (Finset.abs_sum_le_sum_abs _ _).trans (Finset.sum_le_sum fun i _ => ?_)
  rw [Finset.sum_mul]
  refine (Finset.abs_sum_le_sum_abs _ _).trans (Finset.sum_le_sum fun j _ => ?_)
  rw [abs_mul]
  refine mul_le_mul_of_nonneg_left ?_ (abs_nonneg _)
  refine (Finset.abs_sum_le_sum_abs _ _).trans (Finset.sum_le_sum fun l _ => ?_)
  rw [abs_mul]
  refine (mul_le_of_le_one_right (abs_nonneg _) (hU l i)).trans ?_
  refine (Finset.abs_sum_le_sum_abs _ _).trans (Finset.sum_le_sum fun k _ => ?_)
  rw [abs_mul]
  exact mul_le_of_le_one_left (abs_nonneg _) (hU k j)
```

Written in components,

$$E(t)=\sum_{i,j}D_{ij}\sum_{l,k}U_{kj}\,h_{kl}\,U_{li}.$$

The triangle inequality, together with $|U_{kj}|\le1$ and $|U_{li}|\le1$, gives

$$|E(t)|\le\Big(\sum_{i,j}|D_{ij}|\Big)\Big(\sum_{l,k}|h_{kl}|\Big).$$

The proof goes through the four sums one at a time, applying the triangle inequality to each. The bound is crude, but it doesn't depend on $t$.

## The Taylor coefficients are commutator traces

```lean
/-- For antisymmetric `K`, differentiating the exact energy in `t` replaces `h` by `[h, K]`. -/
theorem hasDerivAt_energy (D h K : Matrix n n ℝ) (hK : Kᵀ = -K) (t : ℝ) :
    HasDerivAt (energy D h K) (energy D (comm h K) K t) t := by
  -- the two product-rule terms combine into the commutator
  have alg : ∀ X Y : Matrix n n ℝ,
      X * -K * h * Y + X * h * (K * Y) = X * (h * K - K * h) * Y := by
    intro X Y
    simp only [mul_neg, neg_mul, mul_sub, sub_mul, mul_assoc]
    abel
  let : NormedRing (Matrix n n ℝ) := Matrix.linftyOpNormedRing
  let : NormedAlgebra ℝ (Matrix n n ℝ) := Matrix.linftyOpNormedAlgebra
  have h1 := hasDerivAt_exp_smul_const (𝕂 := ℝ) (-K) t
  have h2 := hasDerivAt_exp_smul_const' (𝕂 := ℝ) K t
  -- product rule for `exp(-tK) h exp(tK)`, then the linear functional `tr(D ·)`
  have h3 := (h1.mul_const h).mul h2
  let L : Matrix n n ℝ →ₗ[ℝ] ℝ :=
    (Matrix.traceLinearMap n ℝ ℝ).comp (LinearMap.mulLeft ℝ D)
  have h4 := (LinearMap.toContinuousLinearMap L).hasFDerivAt.comp_hasDerivAt t h3
  have e : energy D h K = fun s : ℝ =>
      trace (D * (NormedSpace.exp (s • (-K)) * h * NormedSpace.exp (s • K))) := by
    funext s
    rw [energy, transpose_rot K hK, rot]
  rw [e]
  refine HasDerivAt.congr_deriv h4 ?_
  rw [energy, transpose_rot K hK, rot, comm]
  change trace (D * _) = _
  exact congrArg (fun M : Matrix n n ℝ => trace (D * M)) (alg _ _)
```

`HasDerivAt f a t` says that $f$ is differentiable at $t$ with derivative $a$. By hand, the product rule gives

$$\frac{d}{dt}\,e^{-tK}he^{tK}=e^{-tK}(-Kh+hK)e^{tK}=e^{-tK}[h,K]e^{tK}.$$

Multiplying by $D$ and taking the trace shows that $E'(t)$ is the same energy expression with $h$ replaced by $[h,K]$.

In the proof, `h1` and `h2` differentiate the two exponentials, `h3` is the product rule, and `h4` applies the linear map $M\mapsto\mathrm{tr}(DM)$. The identity `alg` collects the two terms into the commutator. The two `let` lines choose a matrix norm, which Lean needs in order to speak of derivatives; in finite dimension the choice does not affect them.

```lean
/-- For antisymmetric `K` the second-order Taylor polynomial of the exact energy has the
coefficients `tr(Dh)`, `tr(D[h,K])` and `tr(D[[h,K],K])/2`. -/
theorem secondOrder_energy (D h K : Matrix n n ℝ) (hK : Kᵀ = -K) (t : ℝ) :
    secondOrder (energy D h K) t = trace (D * h) + trace (D * comm h K) * t
      + trace (D * comm (comm h K) K) / 2 * t ^ 2 := by
  have hd : ∀ A : Matrix n n ℝ, deriv (energy D A K) = energy D (comm A K) K :=
    fun A => funext fun s => (hasDerivAt_energy D A K hK s).deriv
  have h0 : ∀ A : Matrix n n ℝ, energy D A K 0 = trace (D * A) := fun A => by
    simp [energy, rot, NormedSpace.exp_zero]
  rw [secondOrder, hd, hd, h0, h0, h0]
```

Using the derivative rule twice and setting $t=0$, where $U=1$, gives

$$E'(0)=\mathrm{tr}(D[h,K]),\qquad E''(0)=\mathrm{tr}(D[[h,K],K]).$$

The rule `hd` is stated for every matrix $A$ in place of $h$, so that it can be applied a second time to $[h,K]$.

## A bounded quadratic is constant

```lean
/-- A real quadratic polynomial that is bounded on the whole line has vanishing
linear and quadratic coefficients. -/
theorem quadratic_bounded {a b c C : ℝ} (hb : ∀ t : ℝ, |a + b * t + c * t ^ 2| ≤ C) :
    b = 0 ∧ c = 0 := by
  have hC : 0 ≤ C := (abs_nonneg _).trans (hb 0)
  constructor
  · -- the odd part `b t` is bounded by `C`
    by_contra hne
    have h1 := (abs_le.mp (hb ((C + 1) / b))).2
    have h2 := (abs_le.mp (hb (-((C + 1) / b)))).1
    have h3 : b * ((C + 1) / b) = C + 1 := by field_simp
    nlinarith
  · -- the quadratic term `c t²` is bounded by `2C`
    by_contra hne
    have hp : 0 < |c| := abs_pos.mpr hne
    have hq : ∀ t : ℝ, |c * t ^ 2| ≤ 2 * C := fun t => by
      have h1 := abs_le.mp (hb t)
      have h2 := abs_le.mp (hb (-t))
      have h3 := abs_le.mp (hb 0)
      exact abs_le.mpr ⟨by linarith [h1.1, h2.1, h3.2], by linarith [h1.2, h2.2, h3.1]⟩
    obtain ⟨x, hx0, hx⟩ : ∃ x : ℝ, 0 ≤ x ∧ |c| * x = 2 * C + 1 :=
      ⟨(2 * C + 1) / |c|, by positivity, by field_simp⟩
    have h4 := hq (1 + x)
    rw [abs_mul, abs_of_nonneg (sq_nonneg (1 + x))] at h4
    nlinarith [mul_nonneg hp.le (sq_nonneg x)]
```

Let $p(t)=a+bt+ct^2$ with $|p(t)|\le C$ for all $t$.

If $b\ne0$, take $t=(C+1)/b$. Then $p(t)-p(-t)=2bt=2(C+1)$, whereas the bound allows at most $2C$. Hence $b=0$.

For $c$, use $p(t)+p(-t)-2p(0)=2ct^2$, which gives $|c|t^2\le2C$ for all $t$. If $c\neq0$, choose $x\ge0$ with $|c|x=2C+1$ and set $t=1+x$. Since $(1+x)^2\ge x$, this gives $|c|t^2\ge 2C+1$, a contradiction.

The tactic `by_contra` starts each argument by contradiction, and `nlinarith` closes it with the final inequalities.

```lean
/-- For symmetric `D` and `h` and antisymmetric `K`, along `U = exp(tK)` the one-electron
Werner-Knowles form equals the exact one-electron energy and is bounded in `t`, while its
second-order Taylor polynomial in `t`, if not constant, exceeds every bound in absolute value. -/
theorem wernerKnowles_bounded_taylor_unbounded (D h K : Matrix n n ℝ)
    (hD : Dᵀ = D) (hh : hᵀ = h) (hK : Kᵀ = -K) :
    (∀ t, wernerKnowles D h (rot K t - 1) = energy D h K t) ∧
    (∃ C, ∀ t, |wernerKnowles D h (rot K t - 1)| ≤ C) ∧
    ((∃ t, secondOrder (fun s => wernerKnowles D h (rot K s - 1)) t ≠
        secondOrder (fun s => wernerKnowles D h (rot K s - 1)) 0) →
      ∀ C, ∃ t, C < |secondOrder (fun s => wernerKnowles D h (rot K s - 1)) t|) := by
  have he : ∀ t, wernerKnowles D h (rot K t - 1) = energy D h K t :=
    fun t => wernerKnowles_eq D h (rot K t) hD hh
  refine ⟨he, ⟨_, fun t => (he t).symm ▸ abs_energy_le D h K hK t⟩, ?_⟩
  rintro ⟨t, ht⟩ C
  by_contra hc
  obtain ⟨b0, c0⟩ := quadratic_bounded (fun s => not_lt.mp fun hs => hc ⟨s, hs⟩)
  apply ht
  unfold secondOrder
  rw [b0, c0]
  ring
```

The conclusion has three parts, joined by `∧` ("and"):

- The Werner–Knowles form equals the exact energy for every $t$.
- Some constant $C$ bounds its absolute value for all $t$.
- If its Taylor polynomial differs somewhere from its value at $0$, then for every $C$ there is a $t$ at which the polynomial exceeds $C$ in absolute value.

The first part is `wernerKnowles_eq` applied to $U=\exp(tK)$, and the second adds the uniform bound. For the third, suppose some $C$ were never exceeded. The polynomial would then be a bounded quadratic, its linear and quadratic coefficients would vanish, and it would be constant, contrary to assumption. The statement concerns the absolute value: the polynomial need not be unbounded in both directions.

```lean
/-- For antisymmetric `K` the second-order Taylor polynomial of the energy is bounded in `t` exactly
when `tr(D[h,K])` and `tr(D[[h,K],K])` both vanish. -/
theorem secondOrder_bounded_iff (D h K : Matrix n n ℝ) (hK : Kᵀ = -K) :
    (∃ C, ∀ t, |secondOrder (energy D h K) t| ≤ C) ↔
      trace (D * comm h K) = 0 ∧ trace (D * comm (comm h K) K) = 0 := by
  simp only [secondOrder_energy D h K hK]
  constructor
  · rintro ⟨C, hC⟩
    obtain ⟨h1, h2⟩ := quadratic_bounded hC
    exact ⟨h1, by linarith⟩
  · rintro ⟨h1, h2⟩
    exact ⟨|trace (D * h)|, fun t => by simp [h1, h2]⟩
```

The symbol `↔` means "if and only if". The Taylor model is bounded exactly when both the slope $E'(0)$ and the curvature $E''(0)$ along $K$ vanish. A stationary point with non-zero curvature therefore still has an unbounded Taylor model. Neither $h$ nor $D$ has to be symmetric here.

## Two orbitals, with numbers

```lean
/-- For two orbitals with `h = D = diag(1, 0)` and the elementary rotation generator, the
Taylor polynomial of the Werner-Knowles form is `1 - t²`. -/
theorem two_orbital_witness (t : ℝ) :
    secondOrder (fun s => wernerKnowles !![1, 0; 0, 0] !![1, 0; 0, 0]
      (rot !![0, 1; -1, 0] s - 1)) t = 1 - t ^ 2 := by
  have hs : (!![1, 0; 0, 0] : Matrix (Fin 2) (Fin 2) ℝ)ᵀ = !![1, 0; 0, 0] := by
    ext i j; fin_cases i <;> fin_cases j <;> simp
  have hK : (!![0, 1; -1, 0] : Matrix (Fin 2) (Fin 2) ℝ)ᵀ = -!![0, 1; -1, 0] := by
    ext i j; fin_cases i <;> fin_cases j <;> simp
  have e : (fun s => wernerKnowles !![1, 0; 0, 0] !![1, 0; 0, 0]
      (rot !![0, 1; -1, 0] s - 1)) =
      energy !![1, 0; 0, 0] !![1, 0; 0, 0] !![0, 1; -1, 0] :=
    funext fun s => wernerKnowles_eq _ _ _ hs hs
  -- the three Taylor coefficients
  have c0 : trace ((!![1, 0; 0, 0] : Matrix (Fin 2) (Fin 2) ℝ) * !![1, 0; 0, 0]) = 1 := by
    norm_num [trace_fin_two, mul_apply, Fin.sum_univ_two]
  have c1 : trace ((!![1, 0; 0, 0] : Matrix (Fin 2) (Fin 2) ℝ) *
      comm !![1, 0; 0, 0] !![0, 1; -1, 0]) = 0 := by
    norm_num [comm, trace_fin_two, mul_apply, Matrix.sub_apply, Fin.sum_univ_two]
  have c2 : trace ((!![1, 0; 0, 0] : Matrix (Fin 2) (Fin 2) ℝ) *
      comm (comm !![1, 0; 0, 0] !![0, 1; -1, 0]) !![0, 1; -1, 0]) = -2 := by
    norm_num [comm, trace_fin_two, mul_apply, Matrix.sub_apply, Fin.sum_univ_two]
  rw [e, secondOrder_energy _ _ _ hK, c0, c1, c2]
  ring

end

end WernerKnowlesOrbitalRotation
```

The notation `!![1, 0; 0, 0]` lists a matrix row by row. The example takes

$$h=D=\begin{pmatrix}1&0\\0&0\end{pmatrix},\qquad K=\begin{pmatrix}0&1\\-1&0\end{pmatrix}.$$

The commutators are

$$[h,K]=\begin{pmatrix}0&1\\1&0\end{pmatrix},\qquad [[h,K],K]=\begin{pmatrix}-2&0\\0&2\end{pmatrix}.$$

With $\mathrm{tr}(Dh)=1$, the traces `c0`, `c1` and `c2` are $1$, $0$ and $-2$, and the Taylor polynomial is $1-t^2$. The non-constant case therefore occurs, and here the polynomial is unbounded only from below.

The exact energy can be followed by hand. The rotation is

$$U=\begin{pmatrix}\cos t&\sin t\\-\sin t&\cos t\end{pmatrix},$$

so $E(t)=U_{00}^2=\cos^2t$, with orbitals numbered from 0 as in Lean. At $t=\pi/2$ we have $T_{00}=-1$, and the three terms of the Werner–Knowles form are

$$1+2(-1)+(-1)^2=0=\cos^2(\pi/2).$$

The Taylor polynomial gives $1-\pi^2/4\approx-1.47$ at the same point, below the lowest eigenvalue of $h$, which is $0$. At $t=\pi$ both orbitals have merely changed sign. The Werner–Knowles form returns to $1-4+4=1$, while the Taylor polynomial has fallen to $1-\pi^2\approx-8.87$.

```lean
#print axioms WernerKnowlesOrbitalRotation.wernerKnowles_bounded_taylor_unbounded
#print axioms WernerKnowlesOrbitalRotation.secondOrder_bounded_iff
```

```
'WernerKnowlesOrbitalRotation.wernerKnowles_bounded_taylor_unbounded' depends on axioms: [propext, Classical.choice, Quot.sound]
'WernerKnowlesOrbitalRotation.secondOrder_bounded_iff' depends on axioms: [propext, Classical.choice, Quot.sound]
```
